import Mathlib

/-!
# Two atoms with contact interaction in a harmonic trap: trap potential and two-function model

Two distinguishable atoms of masses ma, mb sit in concentric isotropic harmonic wells of angular frequencies wa, wb. Along one axis, X is their centre-of-mass coordinate and r the first atom's coordinate minus the second's. Ms is the total mass, mus the reduced mass μ, Om2s = Ω² the mass-weighted mean squared frequency, and bs = μ(wa² − wb²)/(Ms·Ω²).

The atoms interact through a regularized contact pseudopotential with scattering length a. Put ω = wa·wb/Ω and d = √(ħ/μω). Let ε be the relative-motion energy in units of ħω, and x the interatomic distance divided by d. A variational model combines the radial s-wave functions exp(−x²/2) and x·exp(−x²/2). With y = ε − 1/2, its secular equation is (π − 2)y² − πy = √π(d/a)(1 − y). F2 is the model's expression for d/a as a function of y, and s = y − 1 = ε − 3/2.
-/

open Real

namespace TwoAtomsWithContactInteractionIn

/-- For positive masses, frequencies and coordinates X and r, the sum of the two atoms' trap potentials along one axis equals Ms·Ω²(X + bs·r)²/2 plus the relative-motion potential μω²r²/2, with ω² = wa²·wb²/Ω². -/
theorem trap_potential_completed_square (ma mb wa wb X r Ms Om2s mus bs : ℝ) (hma : 0 < ma) (hmb : 0 < mb) (hwa : 0 < wa)
    (hwb : 0 < wb) (hX : 0 < X) (hr : 0 < r) (eMs : Ms = ma + mb)
    (eOm2s : Om2s = (ma * wa ^ 2 + mb * wb ^ 2) / Ms) (emus : mus = ma * mb / Ms)
    (ebs : bs = mus * (wa ^ 2 - wb ^ 2) / (Ms * Om2s)) :
    ma * wa ^ 2 * (X + mb * r / Ms) ^ 2 / 2 + mb * wb ^ 2 * (X - ma * r / Ms) ^ 2 / 2 = Ms * Om2s * (X + bs * r) ^ 2 / 2 + mus * wa ^ 2 * wb ^ 2 * r ^ 2 / (2 * Om2s) := by
  subst ebs emus eOm2s eMs
  field_simp
  ring

/-- For y ≠ 1, the value F2 = −√π·y + 2y²/(√π(y − 1)) of d/a satisfies the secular equation of the two-function model, (π − 2)y² − πy = √π·F2·(1 − y). -/
theorem model_inverse_scattering_length_solves_secular_equation (y F2 : ℝ) (hne : √π * (y - 1) ≠ 0) (eF2 : F2 = (-√π) * y + 2 * y ^ 2 / (√π * (y - 1))) :
    (π - 2) * y ^ 2 - π * y = √π * F2 * (1 - y) := by
  subst eF2
  grind

/-- At y = 1 + s with s > 0, the two-function model's expression for d/a equals exactly (2/√π)[1/s + 2 − π/2 + (1 − π/2)s]. -/
theorem model_inverse_scattering_length_pole_form (s : ℝ) (hs : 0 < s) (hne : √π * (1 + s - 1) ≠ 0) :
    (-√π) * (1 + s) + 2 * (1 + s) ^ 2 / (√π * (1 + s - 1)) = 2 / √π * (1 / s + 2 - π / 2 + (1 - π / 2) * s) := by
  grind

end TwoAtomsWithContactInteractionIn
